import Mathlib

/-!
# Spin-split branches of a two-dimensional electron gas in GaN

Electrons in one subband at an AlGaN/GaN interface have two helicity branches. At in-plane wave number k their energies, measured from the subband edge, are u k² + k(w − g k²) for the plus branch and u k² − k(w − g k²) for the minus branch. Here u = ħ²/(2m), with m the in-plane mass, w is the coefficient of the spin-orbit term linear in k, averaged over the subband, and −g is the coefficient of the cubic term.

In the factorisations, p is the nonzero wave number at which the branches meet, so w = g p². In the theorem on two Fermi contours, w is free, and the plus and minus branches fill discs of radii p and r in k space at zero temperature. The sheet density is then dens = (p² + r²)/(4π).
-/

open Real

namespace SpinSplitBranchesOfATwo

/-- The energy of the plus branch at wave number k, measured from the energy u p² at which the branches meet, is (k² − p²)(u − g k). -/
theorem plus_branch_energy_from_crossing (p g u k : ℝ) (hp : 0 < p) (hg : 0 < g) (hu : 0 < u) (hk : 0 < k) :
    u * k ^ 2 + k * (g * p ^ 2 - g * k ^ 2) - u * p ^ 2 = (k ^ 2 - p ^ 2) * (u - g * k) := by
  ring

/-- The energy of the minus branch at wave number k, measured from the energy u p² at which the branches meet, is (k² − p²)(u + g k). -/
theorem minus_branch_energy_from_crossing (p g u k : ℝ) (hp : 0 < p) (hg : 0 < g) (hu : 0 < u) (hk : 0 < k) :
    u * k ^ 2 - k * (g * p ^ 2 - g * k ^ 2) - u * p ^ 2 = (k ^ 2 - p ^ 2) * (u + g * k) := by
  ring

/-- The energy of the minus branch at its contour radius r less that of the plus branch at its contour radius p, divided by p + r, is expressed through the separation r − p and the sheet density. It equals (r − p)(u + g(r − p)/2) − w + 2π g dens. -/
theorem contour_energy_difference_by_separation_and_density (p r w g u dens : ℝ) (hp : 0 < p) (hr : 0 < r) (hw : 0 < w) (hg : 0 < g) (hu : 0 < u)
    (edens : dens = (p ^ 2 + r ^ 2) / (4 * π)) :
    (u * r ^ 2 - r * (w - g * r ^ 2) - u * p ^ 2 - p * (w - g * p ^ 2)) / (p + r) = (r - p) * (u + g * (r - p) / 2) - w + 2 * π * g * dens := by
  subst edens
  field_simp
  ring

end SpinSplitBranchesOfATwo
